import Mathlib

/-!
# Boundary conditions for the bent profile of two stuck elastomer lines

Two identical, parallel elastomer lines are clamped to a rigid base and stick together over their upper parts. Each is treated as a slender, linearly elastic plate with small slopes, and the pair deforms symmetrically about the middle of the gap.

Here g > 0 is the gap between the undeformed lines, x is the distance above the base, and s > 0 is the height of the contact edge. The lines are separate for 0 < x < s. Above s they are joined, straight and vertical, each displaced by g/2. In the unloaded free part, the deflection of each line towards its neighbour is taken to be the cubic

w(x) = (g/2)·[3(x/s)² − 2(x/s)³].

The theorems check the value and the slope dw/dx of this cubic at the base and at the contact edge.
-/

open Real

namespace BoundaryConditionsForTheBentProfile

/-- The cubic deflection vanishes at the base: w(0) = 0. -/
theorem deflection_zero_at_base (s g : ℝ) (hs : 0 < s) (hg : 0 < g) :
    g / 2 * (3 * (0 / s) ^ 2 - 2 * (0 / s) ^ 3) = 0 := by
  ring

/-- The slope dw/dx of the cubic deflection vanishes at the base, x = 0. -/
theorem slope_zero_at_base (s g : ℝ) (hs : 0 < s) (hg : 0 < g) :
    deriv (fun x ↦ g / 2 * (3 * (x / s) ^ 2 - 2 * (x / s) ^ 3)) 0 = 0 := by
  have hder : HasDerivAt (fun x ↦ g / 2 * (3 * (x / s) ^ 2 - 2 * (x / s) ^ 3)) _ 0 :=
    (((((hasDerivAt_id' _).div_const s).fun_pow 2).const_mul 3).fun_sub ((((hasDerivAt_id' _).div_const s).fun_pow 3).const_mul 2)).const_mul (g / 2)
  rw [hder.deriv]
  ring

/-- At the contact edge, the cubic deflection equals half the gap: w(s) = g/2. -/
theorem deflection_half_gap_at_contact_edge (s g : ℝ) (hs : 0 < s) (hg : 0 < g) :
    g / 2 * (3 * (s / s) ^ 2 - 2 * (s / s) ^ 3) = g / 2 := by
  field_simp
  ring

/-- The slope dw/dx of the cubic deflection vanishes at the contact edge, x = s. -/
theorem slope_zero_at_contact_edge (s g : ℝ) (hs : 0 < s) (hg : 0 < g) :
    deriv (fun x ↦ g / 2 * (3 * (x / s) ^ 2 - 2 * (x / s) ^ 3)) s = 0 := by
  have hder : HasDerivAt (fun x ↦ g / 2 * (3 * (x / s) ^ 2 - 2 * (x / s) ^ 3)) _ s :=
    (((((hasDerivAt_id' _).div_const s).fun_pow 2).const_mul 3).fun_sub ((((hasDerivAt_id' _).div_const s).fun_pow 3).const_mul 2)).const_mul (g / 2)
  rw [hder.deriv]
  field_simp
  ring

end BoundaryConditionsForTheBentProfile
